import Mathlib

/-!
# Chlorine decay and purge time before the ion step in Si(100) etching

After a Cl₂ dose on Si(100), the inlet closes and the remaining gas, at fixed temperature, decays by a first-order loss with time constant T1. The time since closing is w, and J1 is the flux of Cl₂ molecules onto the surface at w = 0, per area and time.

After the purge comes an ion step lasting many decay times. In it, an arriving molecule sticks with constant probability S1, leaving both its atoms on the surface. All chlorine taken up then leaves within the step, X1 chlorine atoms carrying away one silicon atom. R1 is the largest tolerated number of silicon atoms per area removed by this chlorine. The shortest sufficient purge time is T1 · log(2 · S1 · J1 · T1 / (X1 · R1)) where this is positive, and zero otherwise.
-/

open Real

namespace ChlorineDecayAndPurgeTimeBefore

/-- The time derivative of the exponentially decaying Cl₂ flux J1 · exp(−w/T1) is minus the flux at that time divided by the decay time T1. -/
theorem deriv_chlorine_flux_eq_neg_flux_div_decay_time (J1 T1 w : ℝ) (hJ1 : 0 < J1) (hT1 : 0 < T1) (hw : 0 < w) :
    deriv (fun w ↦ J1 * exp ((-w) / T1)) w = (-J1) * exp ((-w) / T1) / T1 := by
  have hder : HasDerivAt (fun w ↦ J1 * exp ((-w) / T1)) _ w :=
    ((hasDerivAt_id' _).fun_neg.div_const T1).exp.const_mul J1
  rw [hder.deriv]
  ring

/-- The derivative of the purge-time expression T1 · log(2 · S1 · J1 · T1 / (X1 · R1)) with respect to the decay time T1, at fixed initial flux, sticking probability, chlorine-to-silicon ratio and tolerance, is the same logarithm plus one. -/
theorem deriv_purge_time_wrt_decay_time (J1 T1 S1 X1 R1 : ℝ) (hJ1 : 0 < J1) (hT1 : 0 < T1) (hS1 : 0 < S1) (hX1 : 0 < X1)
    (hR1 : 0 < R1) :
    deriv (fun T1 ↦ T1 * log (2 * S1 * J1 * T1 / (X1 * R1))) T1 = log (2 * S1 * J1 * T1 / (X1 * R1)) + 1 := by
  have hder : HasDerivAt (fun T1 ↦ T1 * log (2 * S1 * J1 * T1 / (X1 * R1))) _ T1 :=
    (hasDerivAt_id' _).fun_mul ((((hasDerivAt_id' _).const_mul (2 * S1 * J1)).div_const (X1 * R1)).log (by positivity))
  rw [hder.deriv]
  field_simp

end ChlorineDecayAndPurgeTimeBefore
